import Mathlib

/-!
# Composition of maximum resistivity in the alloy NiSi₁₋ᵤGeᵤ

In NiSi₁₋ᵤGeᵤ, each group-IV site (constant density ns) independently holds Ge with probability u, otherwise Si. Each substitution adds a delta potential of strength w0 (energy × volume), treated by the golden rule. Electrons form one degenerate, isotropic, parabolic band with composition-independent mass mm and density n. Here kF is the Fermi wave number, g the Fermi-level density of states per spin and volume, En the electron energy, hb the reduced Planck constant, q the elementary charge, and ph the phase difference between waves scattered at two sites.

Adding the disorder scattering rate to a linearly interpolated background rate gives the resistivity rho = (1−u)·rA + u·rB + K·u(1−u), where rA and rB are the resistivities of NiSi and NiGe, and K > 0 is the disorder coefficient. The vertex of this parabola is at us = 1/2 + (rB−rA)/(2K).
-/

open Real

namespace CompositionOfMaximumResistivityInThe

/-- The squared deviation of a site's Ge occupation from its mean u, averaged over Si (probability 1−u) and Ge (probability u), is u(1−u). -/
theorem site_occupation_variance (u : ℝ) (hu : 0 < u) :
    (1 - u) * (0 - u) ^ 2 + u * (1 - u) ^ 2 = u * (1 - u) := by
  ring

/-- For two independently occupied sites, the squared modulus of the sum of their occupation deviations with relative phase ph, averaged over the Ge–Ge, mixed and Si–Si configurations, is 2u(1−u), whatever the phase. -/
theorem two_site_mean_square_amplitude_independent_of_phase (u ph : ℝ) (hu : 0 < u) :
    u ^ 2 * (1 - u) ^ 2 * (2 + 2 * cos ph) + 2 * u * (1 - u) * ((1 - u) ^ 2 + u ^ 2 - 2 * u * (1 - u) * cos ph) + (1 - u) ^ 2 * u ^ 2 * (2 + 2 * cos ph) = 2 * u * (1 - u) := by
  ring

/-- The number of states of one spin per volume up to energy En is (2·mm·En)^(3/2)/(6π²·hb³). Its derivative with respect to En, for En > 0, is mm·√(2·mm·En)/(2π²·hb³). -/
theorem density_of_states_from_state_count (mm hb En : ℝ) (hmm : 0 < mm) (hhb : 0 < hb) (hEn : 0 < En) :
    deriv (fun En ↦ (√(2 * mm * En)) ^ 3 / (6 * π ^ 2 * hb ^ 3)) En = mm * √(2 * mm * En) / (2 * π ^ 2 * hb ^ 3) := by
  have hder : HasDerivAt (fun En ↦ (√(2 * mm * En)) ^ 3 / (6 * π ^ 2 * hb ^ 3)) _ En :=
    ((((hasDerivAt_id' _).const_mul (2 * mm)).sqrt (by positivity)).fun_pow 3).div_const (6 * π ^ 2 * hb ^ 3)
  rw [hder.deriv]
  field_simp
  ring

/-- With g = mm·kF/(2π²·hb²) and n = kF³/(3π²), the conductivity factor 2g/3 times the squared Fermi velocity (hb·kF/mm)² equals the Drude factor n/mm. -/
theorem fermi_surface_factor_eq_drude_factor (mm hb kF g n : ℝ) (hmm : 0 < mm) (hhb : 0 < hb) (hkF : 0 < kF)
    (eg : g = mm * kF / (2 * π ^ 2 * hb ^ 2)) (en : n = kF ^ 3 / (3 * π ^ 2)) :
    2 * g * (hb * kF / mm) ^ 2 / 3 = n / mm := by
  subst en eg
  field_simp

/-- With g and n of the parabolic band, mm/(n·q²) times the golden-rule rate prefactor (2π/hb)·ns·w0²·g equals 3π·mm²·ns·w0²/(hb³·q²·kF²). The identity is stated for w0 > 0. -/
theorem disorder_coefficient_closed_form (mm hb kF ns w0 q g n : ℝ) (hmm : 0 < mm) (hhb : 0 < hb) (hkF : 0 < kF) (hns : 0 < ns)
    (hw0 : 0 < w0) (hq : 0 < q) (eg : g = mm * kF / (2 * π ^ 2 * hb ^ 2))
    (en : n = kF ^ 3 / (3 * π ^ 2)) :
    mm / (n * q ^ 2) * 2 * π / hb * ns * w0 ^ 2 * g = 3 * π * mm ^ 2 * ns * w0 ^ 2 / (hb ^ 3 * q ^ 2 * kF ^ 2) := by
  subst en eg
  field_simp

/-- The derivative of the resistivity parabola with respect to u vanishes at us = 1/2 + (rB−rA)/(2K). -/
theorem resistivity_slope_vanishes_at_vertex (rA rB K us : ℝ) (hrA : 0 < rA) (hrB : 0 < rB) (hK : 0 < K)
    (eus : us = 1 / 2 + (rB - rA) / (2 * K)) :
    deriv (fun u ↦ (1 - u) * rA + u * rB + K * u * (1 - u)) us = 0 := by
  subst eus
  have hder : HasDerivAt (fun u ↦ (1 - u) * rA + u * rB + K * u * (1 - u)) _ (1 / 2 + (rB - rA) / (2 * K)) :=
    ((((hasDerivAt_id' _).const_sub 1).mul_const rA).fun_add ((hasDerivAt_id' _).mul_const rB)).fun_add (((hasDerivAt_id' _).const_mul K).fun_mul ((hasDerivAt_id' _).const_sub 1))
  rw [hder.deriv]
  field_simp
  ring

/-- The resistivity equals the constant rA + (K+rB−rA)²/(4K) minus K(u−us)². -/
theorem resistivity_completed_square (u rA rB K rho us : ℝ) (hu : 0 < u) (hrA : 0 < rA) (hrB : 0 < rB) (hK : 0 < K)
    (erho : rho = (1 - u) * rA + u * rB + K * u * (1 - u))
    (eus : us = 1 / 2 + (rB - rA) / (2 * K)) :
    rho = rA + (K + rB - rA) ^ 2 / (4 * K) - K * (u - us) ^ 2 := by
  subst eus erho
  field_simp
  ring

end CompositionOfMaximumResistivityInThe
